import Mathlib

/-!
# Mg ionisation in graded AlGaN with negative polarisation charge

A Ga-polar, Mg-doped AlGaN layer of thickness d_s has Al fraction x = x_s·(1−z_s/d_s) at height z_s and polarisation P = P_GaN−b_s·x, with b_s > 0. The bound charge density −dP/dz_s is negative; Np_s is its magnitude divided by the elementary charge.

The layer is in equilibrium, without donors or conduction electrons. It contains non-degenerate holes of density p and independent Mg acceptors of total density NA_s. The ionised Mg density is K_s·NA_s/(p+K_s), where K_s is the mass-action constant of Mg⁰ ⇌ Mg⁻ + h⁺.

In the neutral interior, p equals Np_s plus the ionised Mg density, giving the neutrality quadratic p²−(Np_s−K_s)·p−K_s·(Np_s+NA_s) = 0. With R_s = √((Np_s+K_s)²+4·K_s·NA_s), the closed forms are pSol = (Np_s−K_s+R_s)/2 for the hole density and aSol = 2·K_s·NA_s/(Np_s+K_s+R_s) for the ionised Mg density.
-/

open Real

namespace MgIonisationInGradedAlganWith

/-- Minus the derivative with respect to z_s of the composition-dependent part of the polarisation, −b_s·x_s·(1−z_s/d_s), equals −b_s·x_s/d_s. This is the uniform bound charge density of the linear grade. -/
theorem bound_charge_density_of_linear_grade (z_s d_s b_s x_s : ℝ) (hz_s : 0 < z_s) (hd_s : 0 < d_s) (hb_s : 0 < b_s) (hx_s : 0 < x_s) :
    -deriv (fun z_s ↦ (-b_s) * x_s * (1 - z_s / d_s)) z_s = (-b_s) * x_s / d_s := by
  have hder : HasDerivAt (fun z_s ↦ (-b_s) * x_s * (1 - z_s / d_s)) _ z_s :=
    (((hasDerivAt_id' _).div_const d_s).const_sub 1).const_mul ((-b_s) * x_s)
  rw [hder.deriv]
  ring

/-- The closed forms for the ionised Mg density and the hole density satisfy the mass-action relation aSol = K_s·NA_s/(pSol+K_s). -/
theorem closed_form_densities_satisfy_mass_action (Np_s K_s NA_s R_s aSol pSol : ℝ) (hNp_s : 0 < Np_s) (hK_s : 0 < K_s) (hNA_s : 0 < NA_s)
    (hne : pSol + K_s ≠ 0) (eR_s : R_s = √((Np_s + K_s) ^ 2 + 4 * K_s * NA_s))
    (eaSol : aSol = 2 * K_s * NA_s / (Np_s + K_s + R_s))
    (epSol : pSol = (Np_s - K_s + R_s) / 2) :
    aSol = K_s * NA_s / (pSol + K_s) := by
  subst epSol eaSol eR_s
  grind

/-- At fixed K_s and NA_s, the derivative of the closed-form ionised Mg density with respect to the number density Np_s of bound charge equals −aSol/R_s. -/
theorem derivative_of_ionised_mg_density_wrt_bound_density (Np_s K_s NA_s R_s aSol : ℝ) (hNp_s : 0 < Np_s) (hK_s : 0 < K_s) (hNA_s : 0 < NA_s)
    (eR_s : R_s = √((Np_s + K_s) ^ 2 + 4 * K_s * NA_s))
    (eaSol : aSol = 2 * K_s * NA_s / (Np_s + K_s + R_s)) :
    deriv (fun Np_s ↦ 2 * K_s * NA_s / (Np_s + K_s + √((Np_s + K_s) ^ 2 + 4 * K_s * NA_s))) Np_s = (-aSol) / R_s := by
  subst eaSol eR_s
  have hder : HasDerivAt (fun Np_s ↦ 2 * K_s * NA_s / (Np_s + K_s + √((Np_s + K_s) ^ 2 + 4 * K_s * NA_s))) _ Np_s :=
    (hasDerivAt_const _ (2 * K_s * NA_s)).fun_div (((hasDerivAt_id' _).add_const K_s).fun_add (((((hasDerivAt_id' _).add_const K_s).fun_pow 2).add_const (4 * K_s * NA_s)).sqrt (by positivity))) (by positivity)
  rw [hder.deriv]
  field_simp
  ring

end MgIonisationInGradedAlganWith
